import Mathlib

/-!
# Two algebraic steps in the second-order energy of a multicomponent Fermi gas

A uniform Fermi gas such as ⁸⁷Sr, at zero temperature, has equally populated spin components. Atoms of mass m in different components repel through a contact interaction. At second order in the scattering length, two atoms scatter with conserved total momentum. The symbols k1 and k2 stand for their initial wave numbers, and k3 and k1 + k2 − k3 for the final ones. Here these are real numbers (components along one axis) rather than vectors. The energy denominator is the pair's excitation energy in units of ħ²/m.

The second-order energy is proportional to D = ∫₀¹ dz √(1 − z) ∫₀¹ dw w² √(1 − wz), with dimensionless integration variables z and w. With cc = √(1 − z), the inner integral equals 2/z³ times the bracket (1 − cc³)/3 − 2(1 − cc⁵)/5 + (1 − cc⁷)/7. These integral reductions are taken as given.
-/

open Real

namespace TwoAlgebraicStepsInTheSecond

/-- For positive wave numbers k1, k2, k3 along one axis, with the fourth fixed as k1 + k2 − k3 by momentum conservation, half the change in the sum of squared wave numbers equals (k3 − k1)(k3 − k2). -/
theorem energy_denominator_factors_in_one_dimension (k1 k2 k3 : ℝ) (hk1 : 0 < k1) (hk2 : 0 < k2) (hk3 : 0 < k3) :
    (k3 ^ 2 + (k1 + k2 - k3) ^ 2 - k1 ^ 2 - k2 ^ 2) / 2 = (k3 - k1) * (k3 - k2) := by
  ring

/-- For positive cc, the bracket (1 − cc³)/3 − 2(1 − cc⁵)/5 + (1 − cc⁷)/7 from the inner integral factors as (1 − cc)³(8 + 24cc + 48cc² + 45cc³ + 15cc⁴)/105. -/
theorem inner_integral_bracket_factorization (cc : ℝ) (hcc : 0 < cc) :
    (1 - cc ^ 3) / 3 - 2 * (1 - cc ^ 5) / 5 + (1 - cc ^ 7) / 7 = (1 - cc) ^ 3 * (8 + 24 * cc + 48 * cc ^ 2 + 45 * cc ^ 3 + 15 * cc ^ 4) / 105 := by
  ring

end TwoAlgebraicStepsInTheSecond
